import Mathlib

/-!
# Outer-sphere paramagnetic relaxation: algebra of the Hwang–Freed spectral density

A nucleus in a liquid relaxes through dipolar coupling to independent electron spins of uniform number density N. These diffuse relative to it without forces, with diffusion coefficient D₁₂, and are reflected at the distance of closest approach d. The spatial correlation function of the coupling has the Laplace transform N·K/(d·D₁₂). With Laplace variable s and τ = d²/D₁₂, the dimensionless variable z obeys z² = sτ. Solving the radial diffusion equation gives K = [1 − 9(1 + z)/Qz]/(3z²), taken here as the starting point. The polynomial Qz = 9 + 9z + 4z² + z³ comes from the reflecting boundary condition. The symbol jz denotes (1 + z/4)/(1 + z + 4z²/9 + z³/9); its real part at z² = iωτ + τ/Tₑ is the Hwang–Freed spectral density, with ω the angular frequency and Tₑ the electron relaxation time. Both theorems take z real and positive.
-/

open Real

namespace OuterSphereParamagneticRelaxationAlgebraOf

/-- For real z > 0, the expression [1 − 9(1 + z)/Qz]/(3z²) for the dimensionless transform K of the dipolar correlation function equals (4 + z)/(3·Qz). -/
theorem dipolar_correlation_transform_simplified (z Qz : ℝ) (hz : 0 < z) (eQz : Qz = 9 + 9 * z + 4 * z ^ 2 + z ^ 3) :
    (1 - 9 * (1 + z) / Qz) / (3 * z ^ 2) = (4 + z) / (3 * Qz) := by
  subst eQz
  field_simp
  ring

/-- For real z > 0, the dimensionless transform K = (4 + z)/(3·Qz) equals 4/27 times the Hwang–Freed fraction jz. -/
theorem dipolar_correlation_transform_eq_scaled_hwang_freed_fraction (z Qz jz : ℝ) (hz : 0 < z) (eQz : Qz = 9 + 9 * z + 4 * z ^ 2 + z ^ 3)
    (ejz : jz = (1 + z / 4) / (1 + z + 4 * z ^ 2 / 9 + z ^ 3 / 9)) :
    (4 + z) / (3 * Qz) = 4 / 27 * jz := by
  subst ejz eQz
  field_simp
  ring

end OuterSphereParamagneticRelaxationAlgebraOf
